import Mathlib

/-!
# Measuring defect density with pass-fail monitors: variance factor and score

Pass-fail monitors measure a defect density d > 0 per unit area. Defects fall as a uniform Poisson process and cause faults independently. Each of N independent monitors has known critical area a and passes exactly when it has no fault. The mean number of faults per monitor is m = d·a, and the yield (pass probability) is Y = exp(−m). From an observed yield y the density is estimated as −(log y)/a, with log the natural logarithm, so −(log y)/m is the estimate divided by the true density. The large-sample relative variance of this estimate is f(m)/N, where f(m) = (exp(m) − 1)/m² is to be minimised at fixed N. A particular list of results with k passes has likelihood Yᵏ(1 − Y)ᴺ⁻ᵏ; the last theorem takes N = 6.
-/

open Real

namespace MeasuringDefectDensityWithPassFail

/-- For m > 0, the squared slope of the relative density estimate −(log y)/m at y = Y = exp(−m), multiplied by the single-monitor variance Y(1 − Y), equals f(m) = (exp(m) − 1)/m². -/
theorem propagated_yield_variance_eq_variance_factor (m : ℝ) (hm : 0 < m) :
    (deriv (fun y ↦ (-log y) / m) (exp (-m))) ^ 2 * exp (-m) * (1 - exp (-m)) = (exp m - 1) / m ^ 2 := by
  have hder : HasDerivAt (fun y ↦ (-log y) / m) _ (exp (-m)) :=
    ((hasDerivAt_id' _).log (by positivity)).fun_neg.div_const m
  rw [hder.deriv]
  simp only [Real.exp_add, Real.exp_sub, Real.exp_neg]
  field_simp

/-- For m > 0, the derivative of the variance factor f with respect to the mean fault number m is exp(m)·g(m)/m³, where g(m) = m − 2 + 2 exp(−m). -/
theorem deriv_variance_factor (m : ℝ) (hm : 0 < m) :
    deriv (fun m ↦ (exp m - 1) / m ^ 2) m = exp m * (m - 2 + 2 * exp (-m)) / m ^ 3 := by
  have hder : HasDerivAt (fun m ↦ (exp m - 1) / m ^ 2) _ m :=
    ((hasDerivAt_id' _).exp.sub_const 1).fun_div ((hasDerivAt_id' _).fun_pow 2) (by positivity)
  rw [hder.deriv]
  simp only [Real.exp_add, Real.exp_sub, Real.exp_neg]
  field_simp
  ring

/-- For m > 0, the factor g(m) = m − 2 + 2 exp(−m) that appears in f′(m) has derivative 1 − 2 exp(−m) with respect to m. -/
theorem deriv_sign_factor_of_variance_slope (m : ℝ) (hm : 0 < m) :
    deriv (fun m ↦ m - 2 + 2 * exp (-m)) m = 1 - 2 * exp (-m) := by
  have hder : HasDerivAt (fun m ↦ m - 2 + 2 * exp (-m)) _ m :=
    ((hasDerivAt_id' _).sub_const 2).fun_add ((hasDerivAt_id' _).fun_neg.exp.const_mul 2)
  rw [hder.deriv]
  ring

/-- For six monitors with k passes, the derivative of the log-likelihood −k·d·a + (6 − k) log(1 − Y) with respect to the density d is −a(k − 6Y)/(1 − Y), where Y = exp(−d·a) and d and a are positive. -/
theorem score_for_six_monitors (d a k : ℝ) (hd : 0 < d) (ha : 0 < a) (hne : 1 - exp ((-d) * a) ≠ 0) :
    deriv (fun d ↦ (-k) * d * a + (6 - k) * log (1 - exp ((-d) * a))) d = (-a) * (k - 6 * exp ((-d) * a)) / (1 - exp ((-d) * a)) := by
  have hder : HasDerivAt (fun d ↦ (-k) * d * a + (6 - k) * log (1 - exp ((-d) * a))) _ d :=
    (((hasDerivAt_id' _).const_mul (-k)).mul_const a).fun_add (((((hasDerivAt_id' _).fun_neg.mul_const a).exp.const_sub 1).log hne).const_mul (6 - k))
  rw [hder.deriv]
  grind

end MeasuringDefectDensityWithPassFail
